import Mathlib

/-!
# Inverter delay with Miller factor 3 for a step input

An inverter with supply voltage Vs has a constant capacitance Cl from its output to ground and a constant gate–drain capacitance Cg between output and input. The input steps from 0 to Vs with the output initially at Vs. The transistors then draw a constant net current J out of the output node. All four quantities are positive.

The output node holds the charge Cl·Vout + Cg·(Vout − Vin), where Vout and Vin are the output and input voltages. This charge is conserved during the step, so the output jumps above the supply by Cg·Vs/(Cl + Cg) and then falls at the rate J/(Cl + Cg).

The delay until the output reaches Vs/2 is (Cl + k·Cg)·Vs/(2·J), with Miller factor k = 1 − ΔVin/ΔVout. The signed changes ΔVin = Vs and ΔVout = −Vs/2 give k = 3; using their magnitudes wrongly gives k = −1.
-/

open Real

namespace InverterDelayWithMillerFactorFor

/-- The output node's charge before the step (input 0, output Vs) minus its charge at the half-supply crossing (input Vs, output Vs/2), divided by the current J, equals (Cl + 3·Cg)·Vs/(2·J). -/
theorem delay_from_charge_balance (Cl Cg Vs J : ℝ) (hCl : 0 < Cl) (hCg : 0 < Cg) (hVs : 0 < Vs) (hJ : 0 < J) :
    (Cl * Vs + Cg * (Vs - 0) - (Cl * Vs / 2 + Cg * (Vs / 2 - Vs))) / J = (Cl + 3 * Cg) * Vs / (2 * J) := by
  ring

/-- The time to fall at the rate J/(Cl + Cg) through half the supply plus the overshoot Cg·Vs/(Cl + Cg) equals (Cl + 3·Cg)·Vs/(2·J). -/
theorem delay_from_overshoot_and_linear_fall (Cl Cg Vs J : ℝ) (hCl : 0 < Cl) (hCg : 0 < Cg) (hVs : 0 < Vs) (hJ : 0 < J) :
    (Cl + Cg) / J * (Vs / 2 + Cg * Vs / (Cl + Cg)) = (Cl + 3 * Cg) * Vs / (2 * J) := by
  field_simp
  ring

/-- The delay with Miller factor 3 exceeds the value computed with the wrong factor −1 by 2·Cg·Vs/J. -/
theorem delay_shortfall_from_wrong_miller_factor (Cl Cg Vs J : ℝ) (hCl : 0 < Cl) (hCg : 0 < Cg) (hVs : 0 < Vs) (hJ : 0 < J) :
    (Cl + 3 * Cg) * Vs / (2 * J) - (Cl - Cg) * Vs / (2 * J) = 2 * Cg * Vs / J := by
  ring

end InverterDelayWithMillerFactorFor
